import Mathlib

/-!
# Elastic cut-off error for repelling adatoms

Adatoms on an isotropic, linearly elastic half-space with Young's modulus Ys and Poisson ratio nu act as isotropic tangential point force dipoles of strength Ps (an energy), independent of the other adatoms. Two adatoms at distance r repel with energy Ps²/(π·M·r³), where M = Ys/(1 − nu²). A simulation drops this interaction beyond the cut-off distance rs. For a uniform number ns of adatoms per area beyond the cut-off, with each pair counted once, the omitted energy per area is ns²·Ps²·(1 − nu²)/(Ys·rs). Its derivative with respect to ns is the omitted part of the chemical potential. In terms of the substrate's bulk modulus Ks and shear modulus Gs, Ys = 9·Ks·Gs/(3·Ks + Gs) and nu = (3·Ks − 2·Gs)/(6·Ks + 2·Gs). These expressions are taken as given.
-/

open Real

namespace ElasticCutOffErrorForRepelling

/-- For positive rs, ns, Ps, Ys and nu, the derivative of the omitted energy per area with respect to the adatom density ns, that is, the omitted part of the chemical potential, equals 2·ns·(1 − nu²)·Ps²/(Ys·rs). -/
theorem deriv_omitted_energy_per_area_wrt_density (rs ns Ps Ys nu : ℝ) (hrs : 0 < rs) (hns : 0 < ns) (hPs : 0 < Ps) (hYs : 0 < Ys)
    (hnu : 0 < nu) :
    deriv (fun ns ↦ ns ^ 2 * Ps ^ 2 * (1 - nu ^ 2) / (Ys * rs)) ns = 2 * ns * (1 - nu ^ 2) * Ps ^ 2 / (Ys * rs) := by
  have hder : HasDerivAt (fun ns ↦ ns ^ 2 * Ps ^ 2 * (1 - nu ^ 2) / (Ys * rs)) _ ns :=
    ((((hasDerivAt_id' _).fun_pow 2).mul_const (Ps ^ 2)).mul_const (1 - nu ^ 2)).div_const (Ys * rs)
  rw [hder.deriv]
  ring

/-- With Young's modulus and the Poisson ratio expressed through positive bulk and shear moduli Ks and Gs, the compliance 1/M = (1 − nu²)/Ys equals 1/(4·Gs) + 3/(4·(3·Ks + Gs)). -/
theorem compliance_in_terms_of_bulk_and_shear_moduli (Ks Gs : ℝ) (hKs : 0 < Ks) (hGs : 0 < Gs) :
    (1 - ((3 * Ks - 2 * Gs) / (6 * Ks + 2 * Gs)) ^ 2) / (9 * Ks * Gs / (3 * Ks + Gs)) = 1 / (4 * Gs) + 3 / (4 * (3 * Ks + Gs)) := by
  field_simp
  ring

end ElasticCutOffErrorForRepelling
